import Mathlib

/-!
# Charging energies and orbital energies of a one-orbital defect

A point defect has one localised orbital of energy ed, counted from the conduction band edge. Two electrons in it repel each other by the energy us.

In contact with an electron reservoir at temperature T and chemical potential ed + us/2, the statistical weights of zero, one and two electrons are 1, 2/v and v²/v², with v = exp(−us/(2kT)) and k the Boltzmann constant.

A model functional gives the energy ed·(x + y) + (1 − a)·us·(x + y)²/2 + a·us·x·y. Here x and y are the average spin-up and spin-down occupations, and a is the fraction of the self-repulsion that has been removed. The empty orbital has energy zero; Ea1 is the energy at x = 1, y = 0, and Ea2 that at x = y = 1. The fraction f is the filling between neighbouring integer electron numbers.
-/

open Real

namespace ChargingEnergiesAndOrbitalEnergiesOf

/-- At the chemical potential ed + us/2, the mean number of electrons in the orbital is one. -/
theorem mean_electron_number_eq_one (v : ℝ) (hv : 0 < v) :
    (2 / v + 2 * v ^ 2 / v ^ 2) / (1 + 2 / v + v ^ 2 / v ^ 2) = 1 := by
  field_simp
  ring

/-- At the chemical potential ed + us/2, the probability that the orbital holds two electrons is v/(2(1 + v)). -/
theorem double_occupation_probability (v : ℝ) (hv : 0 < v) :
    v ^ 2 / v ^ 2 / (1 + 2 / v + v ^ 2 / v ^ 2) = v / (2 * (1 + v)) := by
  field_simp
  ring

/-- Between zero and one electron, the model energy at filling f minus the linear interpolation between the endpoint energies is −(1 − a)·us·f(1 − f)/2. -/
theorem deviation_from_chord_first_electron (ed us a f Ea1 : ℝ) (ha : 0 < a) (hf : 0 < f)
    (eEa1 : Ea1 = ed * (1 + 0) + (1 - a) * us * (1 + 0) ^ 2 / 2 + a * us * 1 * 0) :
    ed * (f + 0) + (1 - a) * us * (f + 0) ^ 2 / 2 + a * us * f * 0 - f * Ea1 = (-(1 - a)) * us * f * (1 - f) / 2 := by
  subst eEa1
  ring

/-- Between one and two electrons, the model energy at 1 + f electrons minus the linear interpolation between Ea1 and Ea2 is −(1 − a)·us·f(1 − f)/2. -/
theorem deviation_from_chord_second_electron (ed us a f Ea1 Ea2 : ℝ) (ha : 0 < a) (hf : 0 < f)
    (eEa1 : Ea1 = ed * (1 + 0) + (1 - a) * us * (1 + 0) ^ 2 / 2 + a * us * 1 * 0)
    (eEa2 : Ea2 = ed * (1 + 1) + (1 - a) * us * (1 + 1) ^ 2 / 2 + a * us * 1 * 1) :
    ed * (1 + f) + (1 - a) * us * (1 + f) ^ 2 / 2 + a * us * 1 * f - (1 - f) * Ea1 - f * Ea2 = (-(1 - a)) * us * f * (1 - f) / 2 := by
  subst eEa2 eEa1
  ring

/-- The derivative of the model energy with respect to the spin-up occupation x is ed + (1 − a)·us·(x + y) + a·us·y. -/
theorem spin_up_orbital_energy (ed us a x y : ℝ) (ha : 0 < a) (hx : 0 < x) (hy : 0 < y) :
    deriv (fun x ↦ ed * (x + y) + (1 - a) * us * (x + y) ^ 2 / 2 + a * us * x * y) x = ed + (1 - a) * us * (x + y) + a * us * y := by
  have hder : HasDerivAt (fun x ↦ ed * (x + y) + (1 - a) * us * (x + y) ^ 2 / 2 + a * us * x * y) _ x :=
    ((((hasDerivAt_id' _).add_const y).const_mul ed).fun_add (((((hasDerivAt_id' _).add_const y).fun_pow 2).const_mul ((1 - a) * us)).div_const 2)).fun_add (((hasDerivAt_id' _).const_mul (a * us)).mul_const y)
  rw [hder.deriv]
  ring

/-- The derivative of the model energy with respect to the spin-down occupation y is ed + (1 − a)·us·(x + y) + a·us·x. -/
theorem spin_down_orbital_energy (ed us a x y : ℝ) (ha : 0 < a) (hx : 0 < x) (hy : 0 < y) :
    deriv (fun y ↦ ed * (x + y) + (1 - a) * us * (x + y) ^ 2 / 2 + a * us * x * y) y = ed + (1 - a) * us * (x + y) + a * us * x := by
  have hder : HasDerivAt (fun y ↦ ed * (x + y) + (1 - a) * us * (x + y) ^ 2 / 2 + a * us * x * y) _ y :=
    ((((hasDerivAt_id' _).const_add x).const_mul ed).fun_add (((((hasDerivAt_id' _).const_add x).fun_pow 2).const_mul ((1 - a) * us)).div_const 2)).fun_add ((hasDerivAt_id' _).const_mul (a * us * x))
  rw [hder.deriv]
  ring

/-- The model energy of the orbital with one electron is ed + (1 − a)·us/2. -/
theorem one_electron_energy (ed us a Ea1 : ℝ) (ha : 0 < a)
    (eEa1 : Ea1 = ed * (1 + 0) + (1 - a) * us * (1 + 0) ^ 2 / 2 + a * us * 1 * 0) :
    Ea1 = ed + (1 - a) * us / 2 := by
  subst eEa1
  ring

/-- Adding the second electron changes the model energy by ed + us + (1 − a)·us/2. -/
theorem second_electron_addition_energy (ed us a Ea1 Ea2 : ℝ) (ha : 0 < a)
    (eEa1 : Ea1 = ed * (1 + 0) + (1 - a) * us * (1 + 0) ^ 2 / 2 + a * us * 1 * 0)
    (eEa2 : Ea2 = ed * (1 + 1) + (1 - a) * us * (1 + 1) ^ 2 / 2 + a * us * 1 * 1) :
    Ea2 - Ea1 = ed + us + (1 - a) * us / 2 := by
  subst eEa2 eEa1
  ring

/-- The energy of adding the second electron minus that of adding the first is us, for every a > 0. -/
theorem addition_energy_difference_eq_repulsion (ed us a Ea1 Ea2 : ℝ) (ha : 0 < a)
    (eEa1 : Ea1 = ed * (1 + 0) + (1 - a) * us * (1 + 0) ^ 2 / 2 + a * us * 1 * 0)
    (eEa2 : Ea2 = ed * (1 + 1) + (1 - a) * us * (1 + 1) ^ 2 / 2 + a * us * 1 * 1) :
    Ea2 - 2 * Ea1 = us := by
  subst eEa2 eEa1
  ring

/-- The derivative of the quartic term f²(1 − f)² with respect to the filling f is 2f(1 − f)(1 − 2f), for f > 0. -/
theorem deriv_quartic_energy_term (f : ℝ) (hf : 0 < f) :
    deriv (fun f ↦ f ^ 2 * (1 - f) ^ 2) f = 2 * f * (1 - f) * (1 - 2 * f) := by
  have hder : HasDerivAt (fun f ↦ f ^ 2 * (1 - f) ^ 2) _ f :=
    ((hasDerivAt_id' _).fun_pow 2).fun_mul (((hasDerivAt_id' _).const_sub 1).fun_pow 2)
  rw [hder.deriv]
  ring

end ChargingEnergiesAndOrbitalEnergiesOf
